import Mathlib

/-!
# Thermal resistance of a circular contact between two solids

Two solids touch at a circular spot of radius a, and heat crosses through this spot alone. Each solid is treated as a half-space. In the diffusive limit, a half-space of thermal conductivity k with its spot at uniform temperature has the resistance 1/(4ka). The conductivities of the two solids are k1 and k2, or k for both if they are equal. L is the phonon mean free path, the same in both solids when they are equal. In the ballistic limit, with isotropic phonons and an interface that transmits every phonon, the contact resistance between equal solids is 4L/(3πka²). Between the limits, the model takes the contact resistance as the sum of the diffusive and ballistic resistances.
-/

open Real

namespace ThermalResistanceOfACircularContact

/-- The diffusive resistances of the two half-spaces add up to 1/(2 kₛ a), where kₛ = 2 k1 k2/(k1 + k2) is the harmonic mean of their conductivities. -/
theorem diffusive_resistance_sum_eq_harmonic_mean_form (a k1 k2 : ℝ) (ha : 0 < a) (hk1 : 0 < k1) (hk2 : 0 < k2) :
    1 / (4 * k1 * a) + 1 / (4 * k2 * a) = 1 / (2 * (2 * k1 * k2 / (k1 + k2)) * a) := by
  field_simp
  ring

/-- For equal solids, the sum of the diffusive resistance 1/(2ka) and the ballistic resistance equals the diffusive resistance times 1 + 8L/(3πa). -/
theorem diffusive_add_ballistic_eq_diffusive_mul_correction (a k L : ℝ) (ha : 0 < a) (hk : 0 < k) (hL : 0 < L) :
    1 / (2 * k * a) + 4 * L / (3 * π * k * a ^ 2) = (1 + 8 * L / (3 * π * a)) / (2 * k * a) := by
  ring

end ThermalResistanceOfACircularContact
